import Mathlib

/-!
# Clamping pressure of an electrostatic chuck from the energy of its capacitor

A flat electrode carries a perfectly insulating film of thickness t and relative permittivity k. A wafer, treated as a perfect conductor, lies above the film across a uniform gas gap of width x and relative permittivity 1. Edge fields are neglected, and there is no free charge in the film, on its surface or in the gas. U is the voltage between electrode and wafer, s is the magnitude of the charge per area on each, and e0 is the vacuum permittivity. All these quantities are positive.

The capacitance per area is C = e0·k/(t + k·x). The force per area on the wafer, counted positive away from the electrode, is the derivative of U²·C/2 with respect to x at fixed voltage, or minus that of the stored energy per area s²/(2C) at fixed charge. The clamping pressure is the negative of this force per area.
-/

open Real

namespace ClampingPressureOfAnElectrostaticChuck

/-- At fixed voltage, the derivative of U²·C/2 with respect to the gap x, which is the force per area on the wafer, equals −e0·k²·U²/(2(t + k·x)²). -/
theorem force_per_area_at_fixed_voltage (U t k x e0 : ℝ) (hU : 0 < U) (ht : 0 < t) (hk : 0 < k) (hx : 0 < x) (he0 : 0 < e0) :
    deriv (fun x ↦ U ^ 2 * e0 * k / (t + k * x) / 2) x = (-e0) * k ^ 2 * U ^ 2 / (2 * (t + k * x) ^ 2) := by
  have hder : HasDerivAt (fun x ↦ U ^ 2 * e0 * k / (t + k * x) / 2) _ x :=
    ((hasDerivAt_const _ (U ^ 2 * e0 * k)).fun_div (((hasDerivAt_id' _).const_mul k).const_add t) (by positivity)).div_const 2
  rw [hder.deriv]
  field_simp
  ring

/-- With the gap set to zero first, the derivative of −U²·C/2 = −e0·k·U²/(2t) with respect to the film thickness t, multiplied by k, equals the zero-gap clamping pressure e0·k²·U²/(2t²). -/
theorem permittivity_times_film_thickness_derivative_eq_zero_gap_pressure (U t k e0 : ℝ) (hU : 0 < U) (ht : 0 < t) (hk : 0 < k) (he0 : 0 < e0) :
    k * deriv (fun t ↦ (-e0) * k * U ^ 2 / (2 * t)) t = e0 * k ^ 2 * U ^ 2 / (2 * t ^ 2) := by
  have hder : HasDerivAt (fun t ↦ (-e0) * k * U ^ 2 / (2 * t)) _ t :=
    (hasDerivAt_const _ ((-e0) * k * U ^ 2)).fun_div ((hasDerivAt_id' _).const_mul 2) (by positivity)
  rw [hder.deriv]
  ring

/-- At fixed charge, minus the derivative of the stored energy per area s²·(t + k·x)/(2·e0·k) with respect to the gap x equals −s²/(2·e0). This force per area does not depend on the gap. -/
theorem force_per_area_at_fixed_charge_independent_of_gap (t k x e0 s : ℝ) (ht : 0 < t) (hk : 0 < k) (hx : 0 < x) (he0 : 0 < e0) (hs : 0 < s) :
    -deriv (fun x ↦ s ^ 2 * (t + k * x) / (2 * e0 * k)) x = (-s ^ 2) / (2 * e0) := by
  have hder : HasDerivAt (fun x ↦ s ^ 2 * (t + k * x) / (2 * e0 * k)) _ x :=
    ((((hasDerivAt_id' _).const_mul k).const_add t).const_mul (s ^ 2)).div_const (2 * e0 * k)
  rw [hder.deriv]
  field_simp

end ClampingPressureOfAnElectrostaticChuck
